import Mathlib

/-!
# Slurry film under a tilted wafer: end pressures and slopes of the load and film-thickness functions

A rigid flat wafer of length ell rests above a rigid flat pad moving at speed vel. Newtonian slurry of constant viscosity visc fills the thin gap; the flow is steady, without slip, inertia or side leakage. The gap is h = a + b(1 − x/ell), where a is the outlet gap and b is the inlet gap minus the outlet gap. Lubrication theory gives the pressure above ambient, taken here as given:

p = 6·visc·vel·ell·(a + b − h)(h − a)/(b(2a + b)h²).

With z = b/a and mean pressure P, the dimensionless load P·b²/(visc·vel·ell) is G(z) = 6[ln(1 + z) − 2z/(2 + z)]. For z > 0, a is the minimum film thickness, and its scaled square P·a²/(visc·vel·ell) is F(z) = G(z)/z². DD abbreviates z³/((1 + z)(2 + z)²) − 2[ln(1 + z) − 2z/(2 + z)].
-/

open Real

namespace SlurryFilmUnderATiltedWafer

/-- The expression for the film pressure above ambient is zero at the inlet, x = 0. -/
theorem pressure_vanishes_at_inlet (ell a b visc vel : ℝ) (hell : 0 < ell) (ha : 0 < a) (hb : 0 < b) (hvisc : 0 < visc)
    (hvel : 0 < vel) (hne : b * (2 * a + b) * (a + b * (1 - 0 / ell)) ^ 2 ≠ 0) :
    6 * visc * vel * ell * (a + b - (a + b * (1 - 0 / ell))) * (a + b * (1 - 0 / ell) - a) / (b * (2 * a + b) * (a + b * (1 - 0 / ell)) ^ 2) = 0 := by
  ring

/-- The expression for the film pressure above ambient is zero at the outlet, x = ell. -/
theorem pressure_vanishes_at_outlet (ell a b visc vel : ℝ) (hell : 0 < ell) (ha : 0 < a) (hb : 0 < b) (hvisc : 0 < visc)
    (hvel : 0 < vel) (hne : b * (2 * a + b) * (a + b * (1 - ell / ell)) ^ 2 ≠ 0) :
    6 * visc * vel * ell * (a + b - (a + b * (1 - ell / ell))) * (a + b * (1 - ell / ell) - a) / (b * (2 * a + b) * (a + b * (1 - ell / ell)) ^ 2) = 0 := by
  field_simp
  ring

/-- For a converging gap, z > 0, the derivative of the dimensionless load G with respect to z is 6z²/((1 + z)(2 + z)²). -/
theorem deriv_dimensionless_load (z : ℝ) (hz : 0 < z) :
    deriv (fun z ↦ 6 * (log (1 + z) - 2 * z / (2 + z))) z = 6 * z ^ 2 / ((1 + z) * (2 + z) ^ 2) := by
  have hder : HasDerivAt (fun z ↦ 6 * (log (1 + z) - 2 * z / (2 + z))) _ z :=
    ((((hasDerivAt_id' _).const_add 1).log (by positivity)).fun_sub (((hasDerivAt_id' _).const_mul 2).fun_div ((hasDerivAt_id' _).const_add 2) (by positivity))).const_mul 6
  rw [hder.deriv]
  field_simp
  ring

/-- For z > 0, the derivative of the scaled squared minimum film thickness F(z) = G(z)/z² with respect to z is 6·DD/z³. -/
theorem deriv_scaled_squared_min_film_thickness (z DD : ℝ) (hz : 0 < z)
    (eDD : DD = z ^ 3 / ((1 + z) * (2 + z) ^ 2) - 2 * (log (1 + z) - 2 * z / (2 + z))) :
    deriv (fun z ↦ 6 * (log (1 + z) - 2 * z / (2 + z)) / z ^ 2) z = 6 * DD / z ^ 3 := by
  subst eDD
  have hder : HasDerivAt (fun z ↦ 6 * (log (1 + z) - 2 * z / (2 + z)) / z ^ 2) _ z :=
    (((((hasDerivAt_id' _).const_add 1).log (by positivity)).fun_sub (((hasDerivAt_id' _).const_mul 2).fun_div ((hasDerivAt_id' _).const_add 2) (by positivity))).const_mul 6).fun_div ((hasDerivAt_id' _).fun_pow 2) (by positivity)
  rw [hder.deriv]
  field_simp
  ring

end SlurryFilmUnderATiltedWafer
